import Mathlib

/-!
# Thermal power in one mode and photon number behind two attenuators

A lossless line carries one mode with one polarization. In units where Planck's and Boltzmann's constants are 1, a matched termination at temperature T emits the one-way thermal power P(T) = π²T²/6, taken here as given. Ta and Tb are the temperatures of two such terminations facing each other.

In the chain, a matched source feeds a load through a middle attenuator and then a cold one. Each attenuator is linear, matched and at uniform temperature: with power transmission t, it turns an input occupation n_in into t·n_in + (1 − t)·n, where n is the Bose occupation at its own temperature. The power transmissions are p (middle) and q (cold), and tau = p·q is the total transmission. At the observed frequency, na, nb and nc are the Bose occupations at the temperatures of the source, the middle attenuator and the cold attenuator.
-/

open Real

namespace ThermalPowerInOneModeAnd

/-- The derivative of the one-way power π²T²/6 with respect to the temperature T, the thermal conductance, is π²T/3. -/
theorem thermal_conductance_of_one_mode (T : ℝ) (hT : 0 < T) :
    deriv (fun T ↦ π ^ 2 * T ^ 2 / 6) T = π ^ 2 * T / 3 := by
  have hder : HasDerivAt (fun T ↦ π ^ 2 * T ^ 2 / 6) _ T :=
    (((hasDerivAt_id' _).fun_pow 2).const_mul (π ^ 2)).div_const 6
  rw [hder.deriv]
  ring

/-- For any positive temperatures Ta and Tb, the net power P(Ta) − P(Tb) equals the conductance π²T/3 at the mean temperature T = (Ta + Tb)/2, multiplied by the difference Ta − Tb. -/
theorem net_power_eq_conductance_at_mean_temperature_mul_difference (Ta Tb : ℝ) (hTa : 0 < Ta) (hTb : 0 < Tb) :
    π ^ 2 * (Ta ^ 2 - Tb ^ 2) / 6 = π ^ 2 * ((Ta + Tb) / 2) / 3 * (Ta - Tb) := by
  ring

/-- Applying the attenuator rule twice gives a mean photon number at the load that is the sum of the source, middle and cold occupations with the weights p·q, q·(1 − p) and 1 − q. -/
theorem photon_number_after_two_attenuators (p q na nb nc : ℝ) (hp : 0 < p) (hq : 0 < q) (hna : 0 < na) (hnb : 0 < nb) (hnc : 0 < nc) :
    q * (p * na + (1 - p) * nb) + (1 - q) * nc = p * q * na + q * (1 - p) * nb + (1 - q) * nc := by
  ring

/-- At fixed total transmission tau, so that p = tau/q, the derivative of the mean photon number at the load with respect to the cold attenuator's transmission q is nb − nc, the middle occupation minus the cold one. -/
theorem photon_number_deriv_cold_transmission_at_fixed_total (q na nb nc tau : ℝ) (hq : 0 < q) (hna : 0 < na) (hnb : 0 < nb) (hnc : 0 < nc)
    (htau : 0 < tau) :
    deriv (fun q ↦ tau / q * q * na + q * (1 - tau / q) * nb + (1 - q) * nc) q = nb - nc := by
  have hder : HasDerivAt (fun q ↦ tau / q * q * na + q * (1 - tau / q) * nb + (1 - q) * nc) _ q :=
    (((((hasDerivAt_const _ tau).fun_div (hasDerivAt_id' _) (by positivity)).fun_mul (hasDerivAt_id' _)).mul_const na).fun_add (((hasDerivAt_id' _).fun_mul (((hasDerivAt_const _ tau).fun_div (hasDerivAt_id' _) (by positivity)).const_sub 1)).mul_const nb)).fun_add (((hasDerivAt_id' _).const_sub 1).mul_const nc)
  rw [hder.deriv]
  field_simp
  ring

end ThermalPowerInOneModeAnd
